import Mathlib

/-!
# Sensitivity of hole counts to quantum-oscillation frequencies

A non-magnetic metal has two partly filled bands, each with one spherical Fermi-surface sheet that encloses holes. Spin-orbit coupling is left out, so each wave vector holds two spin states. The two sheets together hold exactly one hole per primitive cell.

Quantum oscillations periodic in 1/B, where B is the magnetic field, have the frequency f > 0 for the first sheet and g > 0 for the second. The radius of a sheet is proportional to the square root of its frequency, and its hole count to the cube of the radius. The first sheet therefore holds (√f)³/((√f)³ + (√g)³) holes per cell, and the second holds (√g)³/((√f)³ + (√g)³).
-/

open Real

namespace SensitivityOfHoleCountsToQuantum

/-- The derivative of the first sheet's hole count with respect to its own frequency f, at fixed g, is 3/2 times the product of the two hole counts, divided by f. -/
theorem deriv_first_hole_count_wrt_first_frequency (f g : ℝ) (hf : 0 < f) (hg : 0 < g) :
    deriv (fun f ↦ (√f) ^ 3 / ((√f) ^ 3 + (√g) ^ 3)) f = 3 / 2 * (√f) ^ 3 * (√g) ^ 3 / ((√f) ^ 3 + (√g) ^ 3) ^ 2 / f := by
  have hder : HasDerivAt (fun f ↦ (√f) ^ 3 / ((√f) ^ 3 + (√g) ^ 3)) _ f :=
    (((hasDerivAt_id' _).sqrt (by positivity)).fun_pow 3).fun_div ((((hasDerivAt_id' _).sqrt (by positivity)).fun_pow 3).add_const ((√g) ^ 3)) (by positivity)
  rw [hder.deriv]
  grind

/-- The derivative of the first sheet's hole count with respect to the second sheet's frequency g, at fixed f, is −3/2 times the product of the two hole counts, divided by g. -/
theorem deriv_first_hole_count_wrt_second_frequency (f g : ℝ) (hf : 0 < f) (hg : 0 < g) :
    deriv (fun g ↦ (√f) ^ 3 / ((√f) ^ 3 + (√g) ^ 3)) g = (-3) / 2 * (√f) ^ 3 * (√g) ^ 3 / ((√f) ^ 3 + (√g) ^ 3) ^ 2 / g := by
  have hder : HasDerivAt (fun g ↦ (√f) ^ 3 / ((√f) ^ 3 + (√g) ^ 3)) _ g :=
    (hasDerivAt_const _ ((√f) ^ 3)).fun_div ((((hasDerivAt_id' _).sqrt (by positivity)).fun_pow 3).const_add ((√f) ^ 3)) (by positivity)
  rw [hder.deriv]
  grind

end SensitivityOfHoleCountsToQuantum
